import Mathlib

/-!
# Free-volume relaxation above the glass transition: WLF form and apparent activation energy

In a model epoxy held at fixed strain at or above its glass transition, part of the stress relaxes with time τ = τ₀·exp(b/f). Here b is the Doolittle constant; b and τ₀ are independent of temperature. The fractional free volume is f = f0 + s·d, where f0 is its value at the transition, s is its expansion coefficient, t is the absolute temperature, t0 is the glass transition temperature, and d = t − t0.

The shift factor a_T is τ divided by its value τ_g at t0, so ln a_T = b/f − b/f0. The Williams–Landel–Ferry (WLF) constants are C₁ = b/(f0·ln 10) and C₂ = f0/s. The apparent activation energy E is defined by E/R = −t²·d(ln a_T)/dt, with R the gas constant. The symbol x denotes a fractional increase of f, and log is the natural logarithm.
-/

open Real

namespace FreeVolumeRelaxationAboveTheGlass

/-- Above the transition, the base-10 logarithm of the Doolittle shift factor equals the WLF expression −C₁·d/(C₂ + d). -/
theorem doolittle_shift_factor_has_wlf_form (b f0 s d : ℝ) (hb : 0 < b) (hf0 : 0 < f0) (hs : 0 < s) (hd : 0 < d) (hne : log 10 ≠ 0)
    (hne1 : f0 * log 10 ≠ 0) :
    b * (1 / (f0 + s * d) - 1 / f0) / log 10 = (-(b / (f0 * log 10))) * d / (f0 / s + d) := by
  field_simp
  ring

/-- Multiplying the free volume by 1 + x, with x > 0 and τ₀ and b fixed, changes ln τ by −(b/f0)·x/(1 + x). Here f0 stands for any positive starting free volume. -/
theorem log_relaxation_time_change_from_free_volume_increase (x b f0 : ℝ) (hx : 0 < x) (hb : 0 < b) (hf0 : 0 < f0) :
    b / (f0 * (1 + x)) - b / f0 = (-(b / f0)) * x / (1 + x) := by
  field_simp
  ring

/-- Above the transition, the logarithmic derivative of |ln a_T| = b·s·d/(f0·(f0 + s·d)) with respect to ln s equals C₂/(C₂ + d). -/
theorem relative_sensitivity_of_log_shift_to_expansion_coefficient (b f0 s d : ℝ) (hb : 0 < b) (hf0 : 0 < f0) (hs : 0 < s) (hd : 0 < d) :
    s * deriv (fun s ↦ b * s * d / (f0 * (f0 + s * d))) s / (b * s * d / (f0 * (f0 + s * d))) = f0 / s / (f0 / s + d) := by
  have hder : HasDerivAt (fun s ↦ b * s * d / (f0 * (f0 + s * d))) _ s :=
    (((hasDerivAt_id' _).const_mul b).mul_const d).fun_div ((((hasDerivAt_id' _).mul_const d).const_add f0).const_mul f0) (by positivity)
  rw [hder.deriv]
  field_simp
  ring

/-- With the prefactor τ₀ held, the derivative of ln τ = ln τ₀ + b/f with respect to f0 is −b/f². -/
theorem log_relaxation_time_deriv_f0_at_fixed_prefactor (b f0 s d : ℝ) (hb : 0 < b) (hf0 : 0 < f0) (hs : 0 < s) (hd : 0 < d) :
    deriv (fun f0 ↦ b / (f0 + s * d)) f0 = (-b) / (f0 + s * d) ^ 2 := by
  have hder : HasDerivAt (fun f0 ↦ b / (f0 + s * d)) _ f0 :=
    (hasDerivAt_const _ b).fun_div ((hasDerivAt_id' _).add_const (s * d)) (by positivity)
  rw [hder.deriv]
  ring

/-- With the relaxation time τ_g at the transition held, the derivative of ln τ = ln τ_g + b/f − b/f0 with respect to f0 is b·(1/f0² − 1/f²). -/
theorem log_relaxation_time_deriv_f0_at_fixed_transition_time (b f0 s d : ℝ) (hb : 0 < b) (hf0 : 0 < f0) (hs : 0 < s) (hd : 0 < d) :
    deriv (fun f0 ↦ b / (f0 + s * d) - b / f0) f0 = b * (1 / f0 ^ 2 - 1 / (f0 + s * d) ^ 2) := by
  have hder : HasDerivAt (fun f0 ↦ b / (f0 + s * d) - b / f0) _ f0 :=
    ((hasDerivAt_const _ b).fun_div ((hasDerivAt_id' _).add_const (s * d)) (by positivity)).fun_sub ((hasDerivAt_const _ b).fun_div (hasDerivAt_id' _) (by positivity))
  rw [hder.deriv]
  ring

/-- At temperature t, the apparent activation energy satisfies E/R = b·s·t²/f², where f = f0 + s·(t − t0). -/
theorem apparent_activation_energy_from_free_volume (b f0 s t t0 : ℝ) (hb : 0 < b) (hf0 : 0 < f0) (hs : 0 < s) (ht : 0 < t) (ht0 : 0 < t0)
    (hne : f0 + s * (t - t0) ≠ 0) (hne1 : (f0 + s * (t - t0)) ^ 2 ≠ 0) :
    (-t ^ 2) * deriv (fun t ↦ b / (f0 + s * (t - t0))) t = b * s * t ^ 2 / (f0 + s * (t - t0)) ^ 2 := by
  have hder : HasDerivAt (fun t ↦ b / (f0 + s * (t - t0))) _ t :=
    (hasDerivAt_const _ b).fun_div ((((hasDerivAt_id' _).sub_const t0).const_mul s).const_add f0) hne
  rw [hder.deriv]
  ring

/-- At the glass transition, the apparent activation energy satisfies E/R = ln 10·C₁·t0²/C₂. -/
theorem apparent_activation_energy_at_transition_in_wlf_constants (b f0 s t0 : ℝ) (hb : 0 < b) (hf0 : 0 < f0) (hs : 0 < s) (ht0 : 0 < t0)
    (hne : f0 + s * (t0 - t0) ≠ 0) (hne1 : f0 * log 10 ≠ 0) :
    (-t0 ^ 2) * deriv (fun t ↦ b / (f0 + s * (t - t0))) t0 = log 10 * (b / (f0 * log 10)) * t0 ^ 2 / (f0 / s) := by
  have hder : HasDerivAt (fun t ↦ b / (f0 + s * (t - t0))) _ t0 :=
    (hasDerivAt_const _ b).fun_div ((((hasDerivAt_id' _).sub_const t0).const_mul s).const_add f0) (by positivity)
  rw [hder.deriv]
  field_simp
  ring

/-- At temperature t0 + d, the ratio of ln a_T from an Arrhenius law with the constant transition value E/R = b·s·t0²/f0² to ln a_T from the Doolittle law is (1 + d/C₂)/(1 + d/t0). -/
theorem ratio_of_arrhenius_to_doolittle_log_shift (b f0 s d t0 : ℝ) (hb : 0 < b) (hf0 : 0 < f0) (hs : 0 < s) (hd : 0 < d) (ht0 : 0 < t0) :
    b * s * t0 ^ 2 / f0 ^ 2 * (1 / t0 - 1 / (t0 + d)) / (b * s * d / (f0 * (f0 + s * d))) = (1 + d * s / f0) / (1 + d / t0) := by
  field_simp
  ring

end FreeVolumeRelaxationAboveTheGlass
